import Mathlib

/-!
# Convection and carrier transport in a shallow horizontal ampoule

A long, wide horizontal ampoule of height H has rigid walls at z = ±H/2, with z pointing upward. A uniform axial temperature gradient G drives steady, parallel Boussinesq flow with zero net flux. The velocity toward the hot end (along x) is u = gr·bt·G·z·(z² − H²/4)/(6·nu), where gr is the gravitational acceleration, bt the thermal expansivity and nu the kinematic viscosity.

A dilute carrier species with diffusivity Dif has concentration c₀ + Kx + Q(z), so advection and diffusion balance when Dif·Q″ = K·u. Its vertical gradient is given by Q′/K = (R/24)(1/4 − (z/H)²)², with R = gr·bt·G·H⁴/(nu·Dif) and primes denoting z-derivatives.

For the transport reaction ZnS(s) + I₂ ⇌ ZnI₂ + ½S₂, y is the mole fraction of ZnI₂, and a1, a2, a3 are the atomic masses of iodine, zinc and sulfur, respectively.
-/

open Real

namespace ConvectionAndCarrierTransportInA

/-- The velocity profile is zero at the upper wall, z = H/2. -/
theorem velocity_vanishes_at_upper_wall (H G gr bt nu : ℝ) (hH : 0 < H) (hG : 0 < G) (hgr : 0 < gr) (hbt : 0 < bt) (hnu : 0 < nu) :
    gr * bt * G / (6 * nu) * (H / 2) * ((H / 2) ^ 2 - H ^ 2 / 4) = 0 := by
  ring

/-- The velocity profile is zero at the lower wall, z = −H/2. -/
theorem velocity_vanishes_at_lower_wall (H G gr bt nu : ℝ) (hH : 0 < H) (hG : 0 < G) (hgr : 0 < gr) (hbt : 0 < bt) (hnu : 0 < nu) :
    gr * bt * G / (6 * nu) * ((-H) / 2) * (((-H) / 2) ^ 2 - H ^ 2 / 4) = 0 := by
  ring

/-- At z = H/(2√3) the velocity equals −gr·bt·G·H³/(72√3·nu), so the gas there moves toward the cold end. -/
theorem velocity_at_height_over_two_sqrt_three (H G gr bt nu : ℝ) (hH : 0 < H) (hG : 0 < G) (hgr : 0 < gr) (hbt : 0 < bt) (hnu : 0 < nu) :
    gr * bt * G / (6 * nu) * (H / (2 * √3)) * ((H / (2 * √3)) ^ 2 - H ^ 2 / 4) = (-gr) * bt * G * H ^ 3 / (72 * √3 * nu) := by
  field_simp
  rw [Real.sq_sqrt (by positivity)]
  ring

/-- Dif times the z-derivative of (R/24)(1/4 − (z/H)²)² equals the velocity u. This expression for Q′/K thus satisfies the balance Dif·Q″/K = u. -/
theorem concentration_gradient_satisfies_advection_diffusion_balance (z H G gr bt nu Dif u : ℝ) (hH : 0 < H) (hG : 0 < G) (hgr : 0 < gr) (hbt : 0 < bt)
    (hnu : 0 < nu) (hDif : 0 < Dif)
    (eu : u = gr * bt * G / (6 * nu) * z * (z ^ 2 - H ^ 2 / 4)) :
    Dif * deriv (fun z ↦ gr * bt * G * H ^ 4 / (nu * Dif) / 24 * (1 / 4 - (z / H) ^ 2) ^ 2) z = u := by
  subst eu
  have hder : HasDerivAt (fun z ↦ gr * bt * G * H ^ 4 / (nu * Dif) / 24 * (1 / 4 - (z / H) ^ 2) ^ 2) _ z :=
    (((((hasDerivAt_id' _).div_const H).fun_pow 2).const_sub (1 / 4)).fun_pow 2).const_mul (gr * bt * G * H ^ 4 / (nu * Dif) / 24)
  rw [hder.deriv]
  grind

/-- A gas of ZnI₂, S₂ and I₂ with mole fractions y, y/2 and 1 − 3y/2 has the mean molecular mass 2·a1 − y·(a1 − a2 − a3). -/
theorem mean_molecular_mass_of_transport_gas (y a1 a2 a3 : ℝ) (hy : 0 < y) (ha1 : 0 < a1) (ha2 : 0 < a2) (ha3 : 0 < a3) :
    y * (a2 + 2 * a1) + y / 2 * 2 * a3 + (1 - 3 * y / 2) * 2 * a1 = 2 * a1 - y * (a1 - a2 - a3) := by
  ring

end ConvectionAndCarrierTransportInA
